import Mathlib

/-!
# Effective nitrogen fugacity over AlN in partly decomposed ammonia

AlN grows from an ideal gas mixture at total pressure P. Per mole of NH₃, the feed contains y mol H₂ and z mol N₂ (both zero for pure ammonia). A fraction a of the ammonia has decomposed by NH₃ ⇌ ½ N₂ + (3/2) H₂, whose equilibrium constant Kp has the dimension of pressure. The solid exchanges nitrogen with NH₃ and H₂ at equilibrium, N₂ formation and dissociation there are frozen, and consumption by growth is neglected. The effective nitrogen fugacity, the N₂ fugacity that would be in equilibrium with the NH₃ and H₂ present, is f = Kp²·p(NH₃)²/p(H₂)³. The mole fraction of NH₃ is xN, that of H₂ is xH. The dimensionless composition factor f·P/Kp² is called gf for a pure ammonia feed and gc for a feed with added H₂ and N₂.
-/

open Real

namespace EffectiveNitrogenFugacityOverAlnIn

/-- The 1 − a mol of NH₃ left and the a/2 mol of N₂ formed from one mole of ammonia together contain 1 mol of nitrogen atoms. -/
theorem nitrogen_atom_balance (a : ℝ) (ha : 0 < a) :
    1 - a + 2 * (a / 2) = 1 := by
  ring

/-- The 1 − a mol of NH₃ left and the 3a/2 mol of H₂ formed from one mole of ammonia together contain 3 mol of hydrogen atoms. -/
theorem hydrogen_atom_balance (a : ℝ) (ha : 0 < a) :
    3 * (1 - a) + 2 * (3 * a / 2) = 3 := by
  ring

/-- For a pure ammonia feed, the effective fugacity Kp²·gf/P with gf = 8(1 − a)²(1 + a)/(27a³), divided by the actual N₂ partial pressure aP/(2(1 + a)), equals [4Kp(1 − a²)/(3√3·a²P)]². -/
theorem ratio_of_fugacity_to_nitrogen_partial_pressure (a P Kp gf : ℝ) (ha : 0 < a) (hP : 0 < P) (hKp : 0 < Kp)
    (egf : gf = 8 * (1 - a) ^ 2 * (1 + a) / (27 * a ^ 3)) :
    Kp ^ 2 * gf / P / (a * P / (2 * (1 + a))) = (4 * Kp * (1 - a ^ 2) / (3 * √3 * a ^ 2 * P)) ^ 2 := by
  subst egf
  field_simp
  rw [Real.sq_sqrt (by positivity)]
  ring

/-- With the mole fractions xN = (1 − a)/(1 + a + y + z) of NH₃ and xH = (3a/2 + y)/(1 + a + y + z) of H₂, the effective fugacity Kp²(xN·P)²/(xH·P)³ equals Kp²·gc/P, where gc = (1 − a)²(1 + a + y + z)/(3a/2 + y)³. -/
theorem fugacity_with_hydrogen_and_nitrogen_in_feed (a P Kp y z gc xH xN : ℝ) (ha : 0 < a) (hP : 0 < P) (hKp : 0 < Kp) (hy : 0 < y)
    (hz : 0 < z) (egc : gc = (1 - a) ^ 2 * (1 + a + y + z) / (3 * a / 2 + y) ^ 3)
    (exH : xH = (3 * a / 2 + y) / (1 + a + y + z)) (exN : xN = (1 - a) / (1 + a + y + z)) :
    Kp ^ 2 * (xN * P) ^ 2 / (xH * P) ^ 3 = Kp ^ 2 * gc / P := by
  subst exN exH egc
  field_simp

/-- At y = z = 0, the composition factor (1 − a)²(1 + a + y + z)/(3a/2 + y)³ equals that of a pure ammonia feed, gf = 8(1 − a)²(1 + a)/(27a³). -/
theorem composition_factor_reduces_to_pure_ammonia_feed (a gf : ℝ) (ha : 0 < a) (hne : (3 * a / 2 + 0) ^ 3 ≠ 0)
    (egf : gf = 8 * (1 - a) ^ 2 * (1 + a) / (27 * a ^ 3)) :
    (1 - a) ^ 2 * (1 + a + 0 + 0) / (3 * a / 2 + 0) ^ 3 = gf := by
  subst egf
  ring

end EffectiveNitrogenFugacityOverAlnIn
